import Mathlib

/-!
# Undercut of a sacrificial silicon layer by XeF₂: flux balance and front speed

XeF₂ etches a sacrificial silicon layer of uniform thickness beneath a cantilever. The side edges are sealed, so the etchant enters only at the free end. The sole reaction is Si + 2 XeF₂ → SiF₄ + 2 Xe, so two etchant molecules remove one silicon atom. The etchant is dilute in a carrier gas without net flow and diffuses quasi-steadily. Temperature, diffusivity and inlet density are constant. The plane etch front consumes etchant in proportion to the etchant density there.

Ds is the etchant diffusivity and gs its number density at the inlet. ks is the surface rate constant: molecules consumed per area and time, divided by the density at the front. Ns is the atomic density of silicon, much larger than gs. Ls is an undercut length, measured from the free end, ts is the etch time, and Lsol is the undercut length at time ts.
-/

open Real

namespace UndercutOfASacrificialSiliconLayer

/-- With etchant density gs/(1 + ks·Ls/Ds) at the front, the diffusive flux along a slit of length Ls equals the consumption per area and time at the front, ks·gs/(1 + ks·Ls/Ds). -/
theorem diffusive_flux_eq_front_consumption (Ds ks gs Ls : ℝ) (hDs : 0 < Ds) (hks : 0 < ks) (hgs : 0 < gs) (hLs : 0 < Ls) :
    Ds * (gs - gs / (1 + ks * Ls / Ds)) / Ls = ks * gs / (1 + ks * Ls / Ds) := by
  field_simp
  ring

/-- At positive etch time, the undercut length Lsol = (Ds/ks)·(√(1 + ks²·gs·ts/(Ns·Ds)) − 1) has derivative (ks·gs/(2·Ns))/(1 + ks·Lsol/Ds) with respect to ts. This front speed is the etchant flux at that length divided by 2·Ns. -/
theorem undercut_length_satisfies_front_speed_law (Ds ks gs Ns ts Lsol : ℝ) (hDs : 0 < Ds) (hks : 0 < ks) (hgs : 0 < gs) (hNs : 0 < Ns)
    (hts : 0 < ts) (hne : 1 + ks * Lsol / Ds ≠ 0)
    (eLsol : Lsol = Ds / ks * (√(1 + ks ^ 2 * gs * ts / (Ns * Ds)) - 1)) :
    deriv (fun ts ↦ Ds / ks * (√(1 + ks ^ 2 * gs * ts / (Ns * Ds)) - 1)) ts = ks * gs / (2 * Ns) / (1 + ks * Lsol / Ds) := by
  subst eLsol
  have hder : HasDerivAt (fun ts ↦ Ds / ks * (√(1 + ks ^ 2 * gs * ts / (Ns * Ds)) - 1)) _ ts :=
    ((((((hasDerivAt_id' _).const_mul (ks ^ 2 * gs)).div_const (Ns * Ds)).const_add 1).sqrt (by positivity)).sub_const 1).const_mul (Ds / ks)
  rw [hder.deriv]
  grind

end UndercutOfASacrificialSiliconLayer
